import Mathlib

/-!
# Boundary conditions on the Marangoni flow in a drying resist layer

A liquid resist layer of thickness h lies on a rigid base and has a flat free surface. Differences in composition along the surface change the surface tension and drive a creeping, divergence-free flow. The flow perturbation is a wave along the layer with wavenumber k > 0. The liquid does not slip at the base, and the vertical velocity is zero at the base and at the surface.

In the theorems, q = kh is the dimensionless wavenumber, and y = z/h is the height z above the base divided by the thickness, so y = 0 is the base and y = 1 the surface. The vertical velocity is taken to be proportional to the profile f(y) = sinh(qy) − qy cosh(qy) + (q cosh q / sinh q − 1) y sinh(qy), which is written out in the theorems.
-/

open Real

namespace BoundaryConditionsOnTheMarangoniFlow

/-- The derivative of the vertical velocity profile with respect to y is zero at the base, as no slip requires. -/
theorem vertical_velocity_profile_deriv_zero_at_base (q : ℝ) (hq : 0 < q) :
    deriv (fun y ↦ sinh (q * y) - q * y * cosh (q * y) + (q * cosh q / sinh q - 1) * y * sinh (q * y)) 0 = 0 := by
  have hder : HasDerivAt (fun y ↦ sinh (q * y) - q * y * cosh (q * y) + (q * cosh q / sinh q - 1) * y * sinh (q * y)) _ 0 :=
    (((hasDerivAt_id' _).const_mul q).sinh.fun_sub (((hasDerivAt_id' _).const_mul q).fun_mul ((hasDerivAt_id' _).const_mul q).cosh)).fun_add (((hasDerivAt_id' _).const_mul (q * cosh q / sinh q - 1)).fun_mul ((hasDerivAt_id' _).const_mul q).sinh)
  rw [hder.deriv]
  norm_num

/-- The vertical velocity profile is zero at the free surface. -/
theorem vertical_velocity_profile_zero_at_surface (q : ℝ) (hq : 0 < q) :
    sinh (q * 1) - q * 1 * cosh (q * 1) + (q * cosh q / sinh q - 1) * 1 * sinh (q * 1) = 0 := by
  field_simp
  ring

end BoundaryConditionsOnTheMarangoniFlow
